import Mathlib

/-!
# Mean-field random-field Ising model with bimodal fields: derivatives of the free energy

N Ising spins ±1 are coupled pairwise with strength J/N, J > 0. Each feels an independent quenched field, +hh or −hh with equal probability. In equilibrium at temperature T (k_B = 1), for N → ∞, the free energy per spin is the minimum over the magnetisation variable m of

f(m) = Jm²/2 − (T/2)·{ln(2 cosh((Jm + hh)/T)) + ln(2 cosh((Jm − hh)/T))}.

gb is the average of tanh((Jm ± hh)/T) over both signs. With z = 2Jm/T and cc = cosh(2·hh/T), define

Lc = ln((cosh z + cc)/(1 + cc)),
psiz = sinh z/(cosh z + cc),
Dz = z·psiz − 2·Lc.

Then psiz is gb in these variables, and f(m) − f(0) = (Tz²/8)·(T/J − Θ), where Θ = 4·Lc/z². A state m ≠ 0 thus lies below m = 0 exactly when Θ exceeds T/J.
-/

open Real

namespace MeanFieldRandomFieldIsingModel

/-- For positive m, T, J and hh, the derivative of the free energy f with respect to m is J·(m − gb), where gb is the average of tanh((Jm + hh)/T) and tanh((Jm − hh)/T). -/
theorem bimodal_free_energy_derivative (m T J hh gb : ℝ) (hm : 0 < m) (hT : 0 < T) (hJ : 0 < J) (hhh : 0 < hh)
    (egb : gb = (tanh ((J * m + hh) / T) + tanh ((J * m - hh) / T)) / 2) :
    deriv (fun m ↦ J * m ^ 2 / 2 - T / 2 * (log (2 * cosh ((J * m + hh) / T)) + log (2 * cosh ((J * m - hh) / T)))) m = J * (m - gb) := by
  subst egb
  have hder : HasDerivAt (fun m ↦ J * m ^ 2 / 2 - T / 2 * (log (2 * cosh ((J * m + hh) / T)) + log (2 * cosh ((J * m - hh) / T)))) _ m :=
    ((((hasDerivAt_id' _).fun_pow 2).const_mul J).div_const 2).fun_sub ((((((((hasDerivAt_id' _).const_mul J).add_const hh).div_const T).cosh.const_mul 2).log (by positivity)).fun_add ((((((hasDerivAt_id' _).const_mul J).sub_const hh).div_const T).cosh.const_mul 2).log (by positivity))).const_mul (T / 2))
  rw [hder.deriv]
  simp only [Real.sinh_eq, Real.cosh_eq, Real.tanh_eq_sinh_div_cosh]
  field_simp
  ring

/-- For z > 0 and fixed cc > 0, the derivative of ln((cosh z + cc)/(1 + cc)) with respect to z is psiz = sinh z/(cosh z + cc). -/
theorem log_cosh_ratio_derivative_eq_psi (z cc psiz : ℝ) (hz : 0 < z) (hcc : 0 < cc) (epsiz : psiz = sinh z / (cosh z + cc)) :
    deriv (fun z ↦ log ((cosh z + cc) / (1 + cc))) z = psiz := by
  subst epsiz
  have hder : HasDerivAt (fun z ↦ log ((cosh z + cc) / (1 + cc))) _ z :=
    (((hasDerivAt_id' _).cosh.add_const cc).div_const (1 + cc)).log (by positivity)
  rw [hder.deriv]
  field_simp

/-- For z > 0 and fixed cc > 0, the derivative of Θ = 4·Lc/z² with respect to z is 4·Dz/z³, where Dz = z·psiz − 2·Lc. -/
theorem theta_derivative_eq_four_d_over_z_cubed (z cc Lc psiz Dz : ℝ) (hz : 0 < z) (hcc : 0 < cc)
    (eLc : Lc = log ((cosh z + cc) / (1 + cc))) (epsiz : psiz = sinh z / (cosh z + cc))
    (eDz : Dz = z * psiz - 2 * Lc) :
    deriv (fun z ↦ 4 * log ((cosh z + cc) / (1 + cc)) / z ^ 2) z = 4 * Dz / z ^ 3 := by
  subst eDz epsiz eLc
  have hder : HasDerivAt (fun z ↦ 4 * log ((cosh z + cc) / (1 + cc)) / z ^ 2) _ z :=
    (((((hasDerivAt_id' _).cosh.add_const cc).div_const (1 + cc)).log (by positivity)).const_mul 4).fun_div ((hasDerivAt_id' _).fun_pow 2) (by positivity)
  rw [hder.deriv]
  field_simp
  ring

end MeanFieldRandomFieldIsingModel
